import Mathlib

/-!
# Vertical oscillations of a dust particle with delayed charging: factoring the characteristic cubic

A negatively charged sphere of mass m levitates in a steady plasma sheath under gravity, electric force and gas drag. Its charge relaxes at the rate n toward Q₀(z), the charge it would reach if held at height z. The drag force is −m b dz/dt. With E the upward field component and a prime for d/dz, w2 = −(Q₀E)′/m and α = E Q₀′/m, both taken at the equilibrium height. Small displacements proportional to exp(st) then obey s³ + (b + n)s² + (w2 + α + bn)s + n w2 = 0. The theorems concern the left side of this equation for real, positive s, with α replaced by an expression in the other quantities. The symbol gm is the effective damping rate, the coefficient of s in the quadratic factor.
-/

open Real

namespace VerticalOscillationsOfADustParticle

/-- If α = (gm − b)(n − gm + w2/(n + b − gm)), the characteristic cubic is the product of a quadratic with damping coefficient gm and the linear factor s + n + b − gm. -/
theorem characteristic_cubic_factors_with_effective_damping (s b n w2 gm : ℝ) (hs : 0 < s) (hb : 0 < b) (hn : 0 < n) (hw2 : 0 < w2) (hgm : 0 < gm)
    (hne : n + b - gm ≠ 0) :
    s ^ 3 + (b + n) * s ^ 2 + (w2 + (gm - b) * (n - gm + w2 / (n + b - gm)) + b * n) * s + n * w2 = (s ^ 2 + gm * s + w2 * n / (n + b - gm)) * (s + n + b - gm) := by
  field_simp
  ring

/-- At the stability boundary, where α = −b(n + w2/(n + b)), the characteristic cubic is the product of the undamped quadratic s² + w2 n/(n + b) and the linear factor s + n + b. -/
theorem characteristic_cubic_factors_at_stability_boundary (s b n w2 : ℝ) (hs : 0 < s) (hb : 0 < b) (hn : 0 < n) (hw2 : 0 < w2) :
    s ^ 3 + (b + n) * s ^ 2 + (w2 - b * (n + w2 / (n + b)) + b * n) * s + n * w2 = (s ^ 2 + w2 * n / (n + b)) * (s + n + b) := by
  field_simp
  ring

end VerticalOscillationsOfADustParticle
